import Mathlib

/-!
# Sound waves in a cubic crystal: the Christoffel cubic along [100], [110] and [111], and two power sums of direction components

A harmonic cubic crystal is treated as an elastic continuum with density ρ and elastic constants C₁₁, C₁₂, C₄₄. A sound wave's direction has components x, y, z along the cube axes. Write r2 = x²+y²+z² (1 for a unit vector), Sp = x²y²+y²z²+z²x² and Pp = x²y²z². For phase velocity v, mu = ρv²−C₄₄. Further, bb = C₁₂+C₄₄, and dd = C₁₁−C₁₂−2C₄₄ measures the elastic anisotropy.

For a unit direction, the three sound velocities correspond to the roots mu of the Christoffel cubic, taken as given:

mu³ − (bb+dd)·mu² + dd·(2·bb+dd)·Sp·mu − dd²·(3·bb+dd)·Pp.

Houston's rule estimates the directional average of Σv⁻³, summed over the three waves, from the directions [100], [110] and [111]. The sums x⁴+y⁴+z⁴ and x⁶+y⁶+z⁶ arise when Σv⁻³ is expanded to second order in dd.
-/

open Real

namespace SoundWavesInACubicCrystal

/-- Along [100], where Sp = 0 and Pp = 0, the Christoffel cubic splits into linear factors with roots mu = bb + dd, 0 and 0. -/
theorem christoffel_cubic_factors_along_100 (mu bb dd : ℝ) :
    mu ^ 3 - (bb + dd) * mu ^ 2 + dd * (2 * bb + dd) * 0 * mu - dd ^ 2 * (3 * bb + dd) * 0 = (mu - bb - dd) * mu ^ 2 := by
  ring

/-- Along [110], where Sp = 1/4 and Pp = 0, the Christoffel cubic splits into linear factors with roots mu = bb + dd/2, 0 and dd/2. -/
theorem christoffel_cubic_factors_along_110 (mu bb dd : ℝ) :
    mu ^ 3 - (bb + dd) * mu ^ 2 + dd * (2 * bb + dd) * (1 / 4) * mu - dd ^ 2 * (3 * bb + dd) * 0 = (mu - bb - dd / 2) * mu * (mu - dd / 2) := by
  ring

/-- Along [111], where Sp = 1/3 and Pp = 1/27, the Christoffel cubic splits into linear factors with roots mu = bb + dd/3, dd/3 and dd/3. -/
theorem christoffel_cubic_factors_along_111 (mu bb dd : ℝ) :
    mu ^ 3 - (bb + dd) * mu ^ 2 + dd * (2 * bb + dd) * (1 / 3) * mu - dd ^ 2 * (3 * bb + dd) * (1 / 27) = (mu - bb - dd / 3) * (mu - dd / 3) ^ 2 := by
  ring

/-- For a vector (x, y, z) of any length, the sum of the fourth powers of its components equals r2² − 2·Sp. -/
theorem sum_of_fourth_powers_in_cubic_invariants (x y z Sp r2 : ℝ) (eSp : Sp = x ^ 2 * y ^ 2 + y ^ 2 * z ^ 2 + z ^ 2 * x ^ 2)
    (er2 : r2 = x ^ 2 + y ^ 2 + z ^ 2) :
    x ^ 4 + y ^ 4 + z ^ 4 = r2 ^ 2 - 2 * Sp := by
  subst er2 eSp
  ring

/-- For a vector (x, y, z) of any length, the sum of the sixth powers of its components equals r2³ − 3·r2·Sp + 3·Pp. -/
theorem sum_of_sixth_powers_in_cubic_invariants (x y z Pp Sp r2 : ℝ) (ePp : Pp = x ^ 2 * y ^ 2 * z ^ 2)
    (eSp : Sp = x ^ 2 * y ^ 2 + y ^ 2 * z ^ 2 + z ^ 2 * x ^ 2)
    (er2 : r2 = x ^ 2 + y ^ 2 + z ^ 2) :
    x ^ 6 + y ^ 6 + z ^ 6 = r2 ^ 3 - 3 * r2 * Sp + 3 * Pp := by
  subst er2 eSp ePp
  ring

end SoundWavesInACubicCrystal
